import Mathlib

/-!
# Charge flux: dipole derivatives and energies with geometry-dependent charges

Neutral molecules carry geometry-dependent point charges.

A diatomic has charge −q at the origin and, as an example, q = a·exp(−bR) at (x, y, z). Rd or Rb is the bond length R, and qd = q(Rd).

In a second diatomic model, charges ±ξ minimise the energy χξ+ηξ²/2+ξ·dv, where dv is the potential at the +ξ site minus that at the −ξ site. The example coefficients χ and η are chiR = a·exp(−Rb) and etaR = b+1/Rb. The isolated molecule's charge is qiso = −χ/η; the minimising charge is xis = qiso−dv/η.

Symmetric water has bond length rr, bond angle th+s (radians) and charge qa+qb·s on each hydrogen; cs = cos(th/2), sn = sin(th/2). Two equal negative external charges lie on the extended bonds, at distance Dg = rr+gap from oxygen.

All parameters and x, y, z are taken positive.
-/

open Real

namespace ChargeFluxDipoleDerivativesAndEnergies

/-- For the diatomic with q = a·exp(−bR), the derivative of the dipole component μₓ = q·x with respect to x is q + R·q′·x²/R², where q′ = dq/dR = −b·q. -/
theorem diatomic_dipole_derivative_diagonal_element (x y z a b Rd qd : ℝ) (hx : 0 < x) (hy : 0 < y) (hz : 0 < z) (ha : 0 < a) (hb : 0 < b)
    (eRd : Rd = √(x ^ 2 + y ^ 2 + z ^ 2)) (eqd : qd = a * exp ((-b) * Rd)) :
    deriv (fun x ↦ a * exp ((-b) * √(x ^ 2 + y ^ 2 + z ^ 2)) * x) x = qd + Rd * ((-b) * qd) * x ^ 2 / Rd ^ 2 := by
  subst eqd eRd
  have hder : HasDerivAt (fun x ↦ a * exp ((-b) * √(x ^ 2 + y ^ 2 + z ^ 2)) * x) _ x :=
    (((((((hasDerivAt_id' _).fun_pow 2).add_const (y ^ 2)).add_const (z ^ 2)).sqrt (by positivity)).const_mul (-b)).exp.const_mul a).fun_mul (hasDerivAt_id' _)
  rw [hder.deriv]
  field_simp
  ring

/-- For the diatomic with q = a·exp(−bR), the derivative of the dipole component μₓ = q·x with respect to y is the charge flux term R·q′·x·y/R² alone, where q′ = dq/dR = −b·q. -/
theorem diatomic_dipole_derivative_off_diagonal_element (x y z a b Rd qd : ℝ) (hx : 0 < x) (hy : 0 < y) (hz : 0 < z) (ha : 0 < a) (hb : 0 < b)
    (eRd : Rd = √(x ^ 2 + y ^ 2 + z ^ 2)) (eqd : qd = a * exp ((-b) * Rd)) :
    deriv (fun y ↦ a * exp ((-b) * √(x ^ 2 + y ^ 2 + z ^ 2)) * x) y = Rd * ((-b) * qd) * x * y / Rd ^ 2 := by
  subst eqd eRd
  have hder : HasDerivAt (fun y ↦ a * exp ((-b) * √(x ^ 2 + y ^ 2 + z ^ 2)) * x) _ y :=
    (((((((hasDerivAt_id' _).fun_pow 2).const_add (x ^ 2)).add_const (z ^ 2)).sqrt (by positivity)).const_mul (-b)).exp.const_mul a).mul_const x
  rw [hder.deriv]
  field_simp
  ring

/-- For q = a·exp(−bR), the slope of the dipole moment μ = q·R with respect to the bond length is q + R·dq/dR, with dq/dR = −b·q. -/
theorem diatomic_dipole_slope_eq_charge_plus_flux (a b Rb : ℝ) (ha : 0 < a) (hb : 0 < b) (hRb : 0 < Rb) :
    deriv (fun Rb ↦ a * exp ((-b) * Rb) * Rb) Rb = a * exp ((-b) * Rb) + Rb * ((-b) * a * exp ((-b) * Rb)) := by
  have hder : HasDerivAt (fun Rb ↦ a * exp ((-b) * Rb) * Rb) _ Rb :=
    (((hasDerivAt_id' _).const_mul (-b)).exp.const_mul a).fun_mul (hasDerivAt_id' _)
  rw [hder.deriv]
  ring

/-- With the example coefficients χ and η, the energy χξ + ηξ²/2 + ξ·dv evaluated at ξ = xis equals −χ²/(2η) + qiso·dv − dv²/(2η). -/
theorem energy_at_minimising_charge (a b Rb dv chiR etaR qiso xis : ℝ) (ha : 0 < a) (hb : 0 < b) (hRb : 0 < Rb)
    (hdv : 0 < dv) (echiR : chiR = a * exp (-Rb)) (eetaR : etaR = b + 1 / Rb)
    (eqiso : qiso = (-chiR) / etaR) (exis : xis = qiso - dv / etaR) :
    chiR * xis + etaR * xis ^ 2 / 2 + xis * dv = (-chiR ^ 2) / (2 * etaR) + qiso * dv - dv ^ 2 / (2 * etaR) := by
  subst exis eqiso eetaR echiR
  field_simp
  ring

/-- For χ = a·exp(−Rb) and η = b + 1/Rb, the charge qiso = −χ/η of the isolated molecule has the derivative −(χ′ + η′·qiso)/η, all derivatives being taken with respect to the bond length Rb. -/
theorem isolated_charge_derivative_in_bond_length (a b Rb etaR chiR qiso : ℝ) (ha : 0 < a) (hb : 0 < b) (hRb : 0 < Rb)
    (eetaR : etaR = b + 1 / Rb) (echiR : chiR = a * exp (-Rb))
    (eqiso : qiso = (-chiR) / etaR) :
    deriv (fun Rb ↦ (-(a * exp (-Rb))) / (b + 1 / Rb)) Rb = (-(deriv (fun Rb ↦ a * exp (-Rb)) Rb + deriv (fun Rb ↦ b + 1 / Rb) Rb * qiso)) / etaR := by
  subst eqiso echiR eetaR
  have hder1 : HasDerivAt (fun Rb ↦ (-(a * exp (-Rb))) / (b + 1 / Rb)) _ Rb :=
    ((hasDerivAt_id' _).fun_neg.exp.const_mul a).fun_neg.fun_div (((hasDerivAt_const _ 1).fun_div (hasDerivAt_id' _) (by positivity)).const_add b) (by positivity)
  have hder2 : HasDerivAt (fun Rb ↦ a * exp (-Rb)) _ Rb :=
    (hasDerivAt_id' _).fun_neg.exp.const_mul a
  have hder3 : HasDerivAt (fun Rb ↦ b + 1 / Rb) _ Rb :=
    ((hasDerivAt_const _ 1).fun_div (hasDerivAt_id' _) (by positivity)).const_add b
  rw [hder1.deriv, hder2.deriv, hder3.deriv]
  field_simp
  ring

/-- For water with fixed bond length and hydrogen charges linear in the angle, the derivative of the dipole moment 2(qa + qb·s)·rr·cos((th + s)/2) with respect to the angle change s, at s = 0, is the charge term −qa·rr·sin(th/2) plus the flux term 2·rr·qb·cos(th/2). -/
theorem water_dipole_slope_in_symmetric_bend (qa qb rr th cs sn : ℝ) (hqa : 0 < qa) (hqb : 0 < qb) (hrr : 0 < rr) (hth : 0 < th)
    (ecs : cs = cos (th / 2)) (esn : sn = sin (th / 2)) :
    deriv (fun s ↦ 2 * (qa + qb * s) * rr * cos ((th + s) / 2)) 0 = (-qa) * rr * sn + 2 * rr * qb * cs := by
  subst esn ecs
  have hder : HasDerivAt (fun s ↦ 2 * (qa + qb * s) * rr * cos ((th + s) / 2)) _ 0 :=
    (((((hasDerivAt_id' _).const_mul qb).const_add qa).const_mul 2).mul_const rr).fun_mul (((hasDerivAt_id' _).const_add th).div_const 2).cos
  rw [hder.deriv]
  ring

/-- The geometric factor 1/(Dg − rr) + 1/d − 2/Dg of the potential drop from oxygen to hydrogen, where d is the distance from a hydrogen to the farther external charge, equals 2·rr²/(Dg·(Dg² − rr²)) at d = Dg + rr. -/
theorem potential_drop_factor_at_largest_distance (rr gap Dg : ℝ) (hrr : 0 < rr) (hgap : 0 < gap) (hne : Dg - rr ≠ 0)
    (hne1 : Dg * (Dg ^ 2 - rr ^ 2) ≠ 0) (eDg : Dg = rr + gap) :
    1 / (Dg - rr) + 1 / (Dg + rr) - 2 / Dg = 2 * rr ^ 2 / (Dg * (Dg ^ 2 - rr ^ 2)) := by
  subst eDg
  grind

end ChargeFluxDipoleDerivativesAndEnergies
